import Mathlib

/-!
# Hellmann–Feynman derivatives for a two-level Hückel bond

A bond is modelled by the Hückel matrix H = [[x1, −bp], [−bp, x2]] in two orthonormal orbitals. Here x1 and x2 are the site energies, and bp > 0 is minus the coupling β. Put Ds = (x2 − x1)/2 and Rs = √(Ds² + bp²). Two non-interacting electrons occupy the lower orbital, of energy es = (x1 + x2)/2 − Rs, so the total energy is 2·es. This orbital has site populations n₁ = 1 + Ds/Rs and n₂ = 1 − Ds/Rs and bond order p = bp/Rs; these expressions are taken as given. Derivatives in one site energy hold the other and bp fixed.

The normalised trial vector φ = (f1, f2) = (cos(sh·x1), sin(sh·x1)) rotates with x1 at a constant rate sh > 0 and need not be an eigenvector. Wt = ⟨φ|Hφ⟩ is its mean one-electron energy.
-/

open Real

namespace HellmannFeynmanDerivativesForATwo

/-- For the rotating trial vector φ, the derivative of the mean energy Wt with respect to x1 is the weight f1² on site 1 plus 2⟨∂φ/∂x1|(H − Wt)φ⟩. -/
theorem rotating_trial_energy_slope_eq_weight_add_residual_term (x1 x2 bp sh f1 f2 Wt : ℝ) (hbp : 0 < bp) (hsh : 0 < sh) (ef1 : f1 = cos (sh * x1))
    (ef2 : f2 = sin (sh * x1)) (eWt : Wt = x1 * f1 ^ 2 + x2 * f2 ^ 2 - 2 * bp * f1 * f2) :
    deriv (fun x1 ↦ x1 * (cos (sh * x1)) ^ 2 + x2 * (sin (sh * x1)) ^ 2 - 2 * bp * cos (sh * x1) * sin (sh * x1)) x1 = f1 ^ 2 + 2 * (deriv (fun x1 ↦ cos (sh * x1)) x1 * ((x1 - Wt) * f1 - bp * f2) + deriv (fun x1 ↦ sin (sh * x1)) x1 * ((-bp) * f1 + (x2 - Wt) * f2)) := by
  subst eWt ef2 ef1
  have hder1 : HasDerivAt (fun x1 ↦ x1 * (cos (sh * x1)) ^ 2 + x2 * (sin (sh * x1)) ^ 2 - 2 * bp * cos (sh * x1) * sin (sh * x1)) _ x1 :=
    (((hasDerivAt_id' _).fun_mul (((hasDerivAt_id' _).const_mul sh).cos.fun_pow 2)).fun_add ((((hasDerivAt_id' _).const_mul sh).sin.fun_pow 2).const_mul x2)).fun_sub ((((hasDerivAt_id' _).const_mul sh).cos.const_mul (2 * bp)).fun_mul ((hasDerivAt_id' _).const_mul sh).sin)
  have hder2 : HasDerivAt (fun x1 ↦ cos (sh * x1)) _ x1 :=
    ((hasDerivAt_id' _).const_mul sh).cos
  have hder3 : HasDerivAt (fun x1 ↦ sin (sh * x1)) _ x1 :=
    ((hasDerivAt_id' _).const_mul sh).sin
  rw [hder1.deriv, hder2.deriv, hder3.deriv]
  ring

/-- The derivative of the total energy with respect to the site energy x1 is 1 + Ds/Rs, the population of site 1. -/
theorem total_energy_slope_in_site_one_energy_eq_population (x1 x2 bp Ds Rs : ℝ) (hbp : 0 < bp) (hne : Rs ≠ 0) (eDs : Ds = (x2 - x1) / 2)
    (eRs : Rs = √(Ds ^ 2 + bp ^ 2)) :
    deriv (fun x1 ↦ 2 * ((x1 + x2) / 2 - √(((x2 - x1) / 2) ^ 2 + bp ^ 2))) x1 = 1 + Ds / Rs := by
  subst eRs eDs
  have hder : HasDerivAt (fun x1 ↦ 2 * ((x1 + x2) / 2 - √(((x2 - x1) / 2) ^ 2 + bp ^ 2))) _ x1 :=
    ((((hasDerivAt_id' _).add_const x2).div_const 2).fun_sub ((((((hasDerivAt_id' _).const_sub x2).div_const 2).fun_pow 2).add_const (bp ^ 2)).sqrt (by positivity))).const_mul 2
  rw [hder.deriv]
  ring

/-- The derivative of the total energy with respect to the site energy x2 is 1 − Ds/Rs, the population of site 2. -/
theorem total_energy_slope_in_site_two_energy_eq_population (x1 x2 bp Ds Rs : ℝ) (hbp : 0 < bp) (hne : Rs ≠ 0) (eDs : Ds = (x2 - x1) / 2)
    (eRs : Rs = √(Ds ^ 2 + bp ^ 2)) :
    deriv (fun x2 ↦ 2 * ((x1 + x2) / 2 - √(((x2 - x1) / 2) ^ 2 + bp ^ 2))) x2 = 1 - Ds / Rs := by
  subst eRs eDs
  have hder : HasDerivAt (fun x2 ↦ 2 * ((x1 + x2) / 2 - √(((x2 - x1) / 2) ^ 2 + bp ^ 2))) _ x2 :=
    ((((hasDerivAt_id' _).const_add x1).div_const 2).fun_sub ((((((hasDerivAt_id' _).sub_const x1).div_const 2).fun_pow 2).add_const (bp ^ 2)).sqrt (by positivity))).const_mul 2
  rw [hder.deriv]
  ring

/-- The derivative of the bond order p = bp/Rs with respect to x1 is bp·Ds/(2Rs³). -/
theorem bond_order_slope_in_site_one_energy (x1 x2 bp Ds Rs : ℝ) (hbp : 0 < bp) (hne : √(((x2 - x1) / 2) ^ 2 + bp ^ 2) ≠ 0)
    (hne1 : 2 * Rs ^ 3 ≠ 0) (eDs : Ds = (x2 - x1) / 2) (eRs : Rs = √(Ds ^ 2 + bp ^ 2)) :
    deriv (fun x1 ↦ bp / √(((x2 - x1) / 2) ^ 2 + bp ^ 2)) x1 = bp * Ds / (2 * Rs ^ 3) := by
  subst eRs eDs
  have hder : HasDerivAt (fun x1 ↦ bp / √(((x2 - x1) / 2) ^ 2 + bp ^ 2)) _ x1 :=
    (hasDerivAt_const _ bp).fun_div ((((((hasDerivAt_id' _).const_sub x2).div_const 2).fun_pow 2).add_const (bp ^ 2)).sqrt (by positivity)) hne
  rw [hder.deriv]
  ring

/-- The site energy x1·n₁ + x2·n₂ and the bond energy −2·bp·p add up to twice the energy of the lower orbital. -/
theorem site_energy_add_bond_energy_eq_total_energy (x1 x2 bp Ds Rs es : ℝ) (hbp : 0 < bp) (hne : Rs ≠ 0) (eDs : Ds = (x2 - x1) / 2)
    (eRs : Rs = √(Ds ^ 2 + bp ^ 2)) (ees : es = (x1 + x2) / 2 - Rs) :
    x1 * (1 + Ds / Rs) + x2 * (1 - Ds / Rs) - 2 * bp * bp / Rs = 2 * es := by
  subst ees eRs eDs
  grind

/-- The contribution of the changing populations to the slope of the total energy, x1·∂n₁/∂x1 + x2·∂n₂/∂x1, equals bp²·Ds/Rs³. -/
theorem population_change_contribution_to_energy_slope (x1 x2 bp Ds Rs : ℝ) (hbp : 0 < bp) (hne : √(((x2 - x1) / 2) ^ 2 + bp ^ 2) ≠ 0)
    (hne1 : Rs ^ 3 ≠ 0) (eDs : Ds = (x2 - x1) / 2) (eRs : Rs = √(Ds ^ 2 + bp ^ 2)) :
    x1 * deriv (fun x1 ↦ 1 + (x2 - x1) / 2 / √(((x2 - x1) / 2) ^ 2 + bp ^ 2)) x1 + x2 * deriv (fun x1 ↦ 1 - (x2 - x1) / 2 / √(((x2 - x1) / 2) ^ 2 + bp ^ 2)) x1 = bp ^ 2 * Ds / Rs ^ 3 := by
  subst eRs eDs
  have hder1 : HasDerivAt (fun x1 ↦ 1 + (x2 - x1) / 2 / √(((x2 - x1) / 2) ^ 2 + bp ^ 2)) _ x1 :=
    ((((hasDerivAt_id' _).const_sub x2).div_const 2).fun_div ((((((hasDerivAt_id' _).const_sub x2).div_const 2).fun_pow 2).add_const (bp ^ 2)).sqrt (by positivity)) hne).const_add 1
  have hder2 : HasDerivAt (fun x1 ↦ 1 - (x2 - x1) / 2 / √(((x2 - x1) / 2) ^ 2 + bp ^ 2)) _ x1 :=
    ((((hasDerivAt_id' _).const_sub x2).div_const 2).fun_div ((((((hasDerivAt_id' _).const_sub x2).div_const 2).fun_pow 2).add_const (bp ^ 2)).sqrt (by positivity)) hne).const_sub 1
  rw [hder1.deriv, hder2.deriv]
  field_simp
  rw [Real.sq_sqrt (by positivity)]
  ring

/-- The contribution of the changing bond order to the slope of the total energy, −2·bp·∂p/∂x1, equals −bp²·Ds/Rs³. -/
theorem bond_order_change_contribution_to_energy_slope (x1 x2 bp Ds Rs : ℝ) (hbp : 0 < bp) (hne : √(((x2 - x1) / 2) ^ 2 + bp ^ 2) ≠ 0)
    (hne1 : Rs ^ 3 ≠ 0) (eDs : Ds = (x2 - x1) / 2) (eRs : Rs = √(Ds ^ 2 + bp ^ 2)) :
    (-2) * bp * deriv (fun x1 ↦ bp / √(((x2 - x1) / 2) ^ 2 + bp ^ 2)) x1 = (-bp ^ 2) * Ds / Rs ^ 3 := by
  subst eRs eDs
  have hder : HasDerivAt (fun x1 ↦ bp / √(((x2 - x1) / 2) ^ 2 + bp ^ 2)) _ x1 :=
    (hasDerivAt_const _ bp).fun_div ((((((hasDerivAt_id' _).const_sub x2).div_const 2).fun_pow 2).add_const (bp ^ 2)).sqrt (by positivity)) hne
  rw [hder.deriv]
  ring

end HellmannFeynmanDerivativesForATwo
